import Mathlib

/-!
# Growth velocity of a crystal from its undercooled melt

A crystal grows from a one-component melt at constant pressure, behind a planar interface of temperature Ts. Tms is the melting temperature, hs the enthalpy of fusion per atom and ks Boltzmann's constant. Both phases have equal density and heat capacity, so the Gibbs energy per atom of the liquid minus that of the solid is Δg = hs − Ts·hs/Tms. Atoms attach independently over a temperature-independent barrier Qs, measured from the liquid, and detach according to detailed balance. The growth velocity is then

v = v₀·exp(−Qs/(ks·Ts))·[1 − exp(−(hs/ks)(1/Ts − 1/Tms))],

where the constant v₀ is the product of growth-site fraction, atomic layer thickness and attempt frequency. With the dimensionless driving force us = (hs/ks)(1/Ts − 1/Tms), the ratio qs = Qs/hs and w = v₀·exp(−Qs/(ks·Tms)), this reads v/w = exp(−qs·us)(1 − exp(−us)). The variables hs, Ts, Tms, ks, Qs, us and qs are taken positive.
-/

open Real

namespace GrowthVelocityOfACrystalFrom

/-- The Gibbs energy difference per atom between liquid and solid, hs − Ts·hs/Tms, divided by the thermal energy ks·Ts equals (hs/ks)(1/Ts − 1/Tms). -/
theorem gibbs_energy_difference_over_thermal_energy (hs Ts Tms ks : ℝ) (hhs : 0 < hs) (hTs : 0 < Ts) (hTms : 0 < Tms) (hks : 0 < ks) :
    (hs - Ts * hs / Tms) / (ks * Ts) = hs / ks * (1 / Ts - 1 / Tms) := by
  field_simp

/-- The derivative of the scaled growth velocity v/w = exp(−qs·us)(1 − exp(−us)) with respect to the driving force us is exp(−qs·us)·[(1 + qs)·exp(−us) − qs]. -/
theorem derivative_of_scaled_growth_velocity_in_driving_force (us qs : ℝ) (hus : 0 < us) (hqs : 0 < qs) :
    deriv (fun us ↦ exp ((-qs) * us) * (1 - exp (-us))) us = exp ((-qs) * us) * ((1 + qs) * exp (-us) - qs) := by
  have hder : HasDerivAt (fun us ↦ exp ((-qs) * us) * (1 - exp (-us))) _ us :=
    ((hasDerivAt_id' _).const_mul (-qs)).exp.fun_mul ((hasDerivAt_id' _).fun_neg.exp.const_sub 1)
  rw [hder.deriv]
  ring

/-- At the melting temperature, minus the derivative of v/v₀ with respect to the interface temperature Ts, which is the kinetic coefficient divided by v₀, equals exp(−Qs/(ks·Tms))·hs/(ks·Tms²). -/
theorem kinetic_coefficient_at_melting_temperature (Qs hs Tms ks : ℝ) (hQs : 0 < Qs) (hhs : 0 < hs) (hTms : 0 < Tms) (hks : 0 < ks) :
    -deriv (fun Ts ↦ exp ((-Qs) / (ks * Ts)) * (1 - exp ((-(hs / ks)) * (1 / Ts - 1 / Tms)))) Tms = exp ((-Qs) / (ks * Tms)) * hs / (ks * Tms ^ 2) := by
  have hder : HasDerivAt (fun Ts ↦ exp ((-Qs) / (ks * Ts)) * (1 - exp ((-(hs / ks)) * (1 / Ts - 1 / Tms)))) _ Tms :=
    ((hasDerivAt_const _ (-Qs)).fun_div ((hasDerivAt_id' _).const_mul ks) (by positivity)).exp.fun_mul (((((hasDerivAt_const _ 1).fun_div (hasDerivAt_id' _) (by positivity)).sub_const (1 / Tms)).const_mul (-(hs / ks))).exp.const_sub 1)
  rw [hder.deriv]
  simp
  ring

end GrowthVelocityOfACrystalFrom
